import Mathlib

/-!
# Effective thermal expansion of a perforated copper layer filled with resin

A flat copper layer with resin-filled holes is linearly thermoelastic, in plane stress, uniformly heated and isotropic in its plane on the large scale; the two phases are bonded. k1 and k2 are the plane-stress area moduli E/(2(1 − ν)) of copper and resin (E Young's modulus, ν Poisson's ratio), and ke is the layer's effective area modulus. a1 and a2 are the linear expansion coefficients of copper and resin. f is the resin's area fraction, 1 − f the copper's. All these are assumed positive, with k1 ≠ k2. A uniform equal biaxial stress that gives both phases the same strain leads to the layer's effective linear expansion coefficient, a2 + (a1 − a2)(1/ke − 1/k2)/(1/k1 − 1/k2). This formula is taken as given here, and the first theorem calls it aform.
-/

open Real

namespace EffectiveThermalExpansionOfAPerforated

/-- The area mean (1 − f)·a1 + f·a2 of the expansion coefficients plus the correction (a1 − a2)(1/ke − (1 − f)/k1 − f/k2)/(1/k1 − 1/k2) equals aform, the expression for the effective expansion in which f does not appear explicitly. -/
theorem area_fractions_cancel_in_effective_expansion (k1 k2 ke a1 a2 f aform : ℝ) (hk1 : 0 < k1) (hk2 : 0 < k2) (hke : 0 < ke) (ha1 : 0 < a1)
    (ha2 : 0 < a2) (hf : 0 < f) (hne : 1 / k1 - 1 / k2 ≠ 0)
    (eaform : aform = a2 + (a1 - a2) * (1 / ke - 1 / k2) / (1 / k1 - 1 / k2)) :
    (1 - f) * a1 + f * a2 + (a1 - a2) * (1 / ke - (1 - f) / k1 - f / k2) / (1 / k1 - 1 / k2) = aform := by
  subst eaform
  grind

/-- With the constants of both phases fixed, ke times the derivative of the effective expansion formula with respect to the effective area modulus ke equals −(a2 − a1)/((1/k2 − 1/k1)·ke). -/
theorem sensitivity_of_effective_expansion_to_relative_change_in_modulus (k1 k2 ke a1 a2 : ℝ) (hk1 : 0 < k1) (hk2 : 0 < k2) (hke : 0 < ke) (ha1 : 0 < a1)
    (ha2 : 0 < a2) (hne : 1 / k1 - 1 / k2 ≠ 0) (hne1 : (1 / k2 - 1 / k1) * ke ≠ 0) :
    deriv (fun ke ↦ a2 + (a1 - a2) * (1 / ke - 1 / k2) / (1 / k1 - 1 / k2)) ke * ke = (-(a2 - a1)) / ((1 / k2 - 1 / k1) * ke) := by
  have hder : HasDerivAt (fun ke ↦ a2 + (a1 - a2) * (1 / ke - 1 / k2) / (1 / k1 - 1 / k2)) _ ke :=
    (((((hasDerivAt_const _ 1).fun_div (hasDerivAt_id' _) (by positivity)).sub_const (1 / k2)).const_mul (a1 - a2)).div_const (1 / k1 - 1 / k2)).const_add a2
  rw [hder.deriv]
  grind

end EffectiveThermalExpansionOfAPerforated
